import Mathlib

/-!
# Two steps in deriving how electron scattering changes the first-order ferromagnetic transition

In a three-dimensional metallic ferromagnet with magnetisation m, particle-hole modes, treated at second order in a contact repulsion, add a logarithmic term of strength v>0 to the free-energy density f = rm²+um⁴. Weak, independent random potentials for the two spins give electrons a lifetime τ, with Γ=ħ/τ.

At temperature T (an energy), the m⁴ coefficient becomes u−2vΣₙn²/(n+g)³, summed over Matsubara indices n≥1 up to a cutoff, with g=Γ/(2πT). In the first theorem, w is n, taken as real, and gg is g.

At T=0, to first order in Γ, f = rm² + vm⁴[ln(m²/m₁²)−1] + 4πvΓm³/λ. Here λm is the spin splitting and m₁ is the magnetisation jump without scattering. The jump with scattering minimises f/m². In the second theorem, dd is m/m₁, xx is Γ/(λm₁), and the function differentiated is (f/m²−r)/(vm₁²).
-/

open Real

namespace TwoStepsInDerivingHowElectron

/-- For positive w and gg, the summand w²/(w+gg)³ of the Matsubara sum in the m⁴ coefficient has the partial fraction decomposition 1/(w+gg) − 2·gg/(w+gg)² + gg²/(w+gg)³. -/
theorem quartic_coefficient_summand_partial_fractions (w gg : ℝ) (hw : 0 < w) (hgg : 0 < gg) :
    w ^ 2 / (w + gg) ^ 3 = 1 / (w + gg) - 2 * gg / (w + gg) ^ 2 + gg ^ 2 / (w + gg) ^ 3 := by
  field_simp
  ring

/-- For positive reduced magnetisation dd and reduced scattering rate xx, the derivative with respect to dd of dd²(2 ln dd − 1) + 4π·xx·dd, the shifted and scaled f/m² at T = 0 to first order in Γ, is 4·dd·ln dd + 4π·xx. -/
theorem deriv_scaled_free_energy_over_magnetisation_squared (dd xx : ℝ) (hdd : 0 < dd) (hxx : 0 < xx) :
    deriv (fun dd ↦ dd ^ 2 * (2 * log dd - 1) + 4 * π * xx * dd) dd = 4 * dd * log dd + 4 * π * xx := by
  have hder : HasDerivAt (fun dd ↦ dd ^ 2 * (2 * log dd - 1) + 4 * π * xx * dd) _ dd :=
    (((hasDerivAt_id' _).fun_pow 2).fun_mul ((((hasDerivAt_id' _).log (by positivity)).const_mul 2).sub_const 1)).fun_add ((hasDerivAt_id' _).const_mul (4 * π * xx))
  rw [hder.deriv]
  field_simp
  ring

end TwoStepsInDerivingHowElectron
